import Mathlib

/-!
# The gradient correction to the correlation hole with a small-wave-number cutoff

In Hartree atomic units, take a spin-unpolarised electron density n with kF = (3π²n)^(1/3), screening wave number ks = √(4kF/π) and reduced gradient t = |∇n|/(2·ks·n). The gradient part of the direction- and coupling-averaged correlation hole, at distance u from an electron, is assumed to have the second-order Fourier spectrum S₀(k) = Qsym·exp(−asym·k). Here Qsym = 4√3·t²/(3π·ks) is its spurious charge and asym = 2√3/ks its width.

To restore zero charge, the model uses S(k) = S₀(k)·[1 − h(k/kc)], where h(0) = 1 and h has unit integral over [0, ∞). The cutoff wave number is kc = f·|∇n|/n = 2·f·ks·t, with f a positive parameter. The shape h(x) = exp(−x) adds a compensating cloud of charge −Qsym and width bsym = asym + 1/kc. Since the energy per electron is (1/π)∫₀^∞ S(k) dk, this shape loses the fraction asym/bsym of the gradient energy.
-/

open Real

namespace TheGradientCorrectionToTheCorrelation

/-- The real-space form Qsym·asym/(π²(asym² + u²)²) of the second-order gradient hole equals ks²t²/(18π³(1 + v²/12)²), where v = ks·u is the scaled distance. -/
theorem second_order_hole_in_scaled_distance (u t ks Qsym asym : ℝ) (hu : 0 < u) (ht : 0 < t) (hks : 0 < ks)
    (eQsym : Qsym = 4 * √3 * t ^ 2 / (3 * π * ks)) (easym : asym = 2 * √3 / ks) :
    Qsym * asym / (π ^ 2 * (asym ^ 2 + u ^ 2) ^ 2) = ks ^ 2 * t ^ 2 / (18 * π ^ 3 * (1 + (ks * u) ^ 2 / 12) ^ 2) := by
  subst easym eQsym
  field_simp
  rw [Real.sq_sqrt (by positivity)]
  ring

/-- The product y of the hole width asym and the cutoff wave number kc = 2·f·ks·t equals 4√3·f·t. -/
theorem hole_width_times_cutoff_wave_number (t ks f asym : ℝ) (ht : 0 < t) (hks : 0 < ks) (hf : 0 < f) (easym : asym = 2 * √3 / ks) :
    asym * f * 2 * ks * t = 4 * √3 * f * t := by
  subst easym
  field_simp
  ring

/-- For the exponential cutoff shape, the ratio asym/bsym of the hole width to the width of the compensating cloud equals y/(1 + y), with y = 4√3·f·t. -/
theorem width_ratio_for_exponential_cutoff (t ks f asym bsym : ℝ) (ht : 0 < t) (hks : 0 < ks) (hf : 0 < f)
    (easym : asym = 2 * √3 / ks) (ebsym : bsym = asym + 1 / (2 * f * ks * t)) :
    asym / bsym = 4 * √3 * f * t / (1 + 4 * √3 * f * t) := by
  subst ebsym easym
  field_simp
  ring

end TheGradientCorrectionToTheCorrelation
